import Mathlib

/-!
# Directional Young's modulus of a cubic crystal: leading terms in its modulus ratios and direction

A homogeneous, linearly elastic cubic crystal is loaded by uniaxial stress along a direction with cosines l, m, n on the cube axes. Its stiffness constants define three positive moduli: B = (C₁₁ + 2C₁₂)/3, μ′ = (C₁₁ − C₁₂)/2 and μ = C₄₄. The theorems take as given that Young's modulus E obeys

E/μ = 1/(q/9 + aa), with aa = A(1 − 3x)/3 + x.

Here q = μ/B is the ratio of shear to bulk modulus, A = μ/μ′ is the anisotropy ratio, and x = l²m² + m²n² + n²l² is the direction factor. The quantity aa is the shear contribution to μ/E, and q/9 is the volume contribution. Along a cube axis x = 0. For every direction in the (111) plane x = 1/4, so that aa = A/12 + 1/4.
-/

open Real

namespace DirectionalYoungSModulusOfA

/-- At fixed aa > 0, the derivative of E/μ = 1/(aa + q/9) with respect to q = μ/B at q = 0 is −1/(9 aa²). -/
theorem modulus_slope_in_shear_to_bulk_ratio_at_zero (aa : ℝ) (haa : 0 < aa) (hne : aa + 0 / 9 ≠ 0) :
    deriv (fun q ↦ 1 / (aa + q / 9)) 0 = (-1) / (9 * aa ^ 2) := by
  have hder : HasDerivAt (fun q ↦ 1 / (aa + q / 9)) _ 0 :=
    (hasDerivAt_const _ 1).fun_div (((hasDerivAt_id' _).div_const 9).const_add aa) (by positivity)
  rw [hder.deriv]
  ring

/-- For q > 0, the expression E/μ = 1/(q/9 + A/12 + 1/4) for directions in the (111) plane takes the value 36/(9 + 4q) at A = 0. -/
theorem modulus_in_111_plane_at_zero_anisotropy_ratio (q : ℝ) (hq : 0 < q) (hne : q / 9 + 0 / 12 + 1 / 4 ≠ 0) :
    1 / (q / 9 + 0 / 12 + 1 / 4) = 36 / (9 + 4 * q) := by
  field_simp
  ring

/-- At fixed A > 0 and q > 0, the derivative of E/μ with respect to the direction factor x at a cube axis (x = 0), divided by the value of E/μ there, is 3(A − 1)/(A + q/3). -/
theorem relative_modulus_slope_in_direction_factor_at_cube_axis (A q : ℝ) (hA : 0 < A) (hq : 0 < q) (hne : 1 / (q / 9 + A * (1 - 3 * 0) / 3 + 0) ≠ 0)
    (hne1 : q / 9 + A * (1 - 3 * 0) / 3 + 0 ≠ 0) :
    deriv (fun x ↦ 1 / (q / 9 + A * (1 - 3 * x) / 3 + x)) 0 / (1 / (q / 9 + A * (1 - 3 * 0) / 3 + 0)) = 3 * (A - 1) / (A + q / 3) := by
  have hder : HasDerivAt (fun x ↦ 1 / (q / 9 + A * (1 - 3 * x) / 3 + x)) _ 0 :=
    (hasDerivAt_const _ 1).fun_div (((((((hasDerivAt_id' _).const_mul 3).const_sub 1).const_mul A).div_const 3).const_add (q / 9)).fun_add (hasDerivAt_id' _)) (by positivity)
  rw [hder.deriv]
  field_simp
  ring

end DirectionalYoungSModulusOfA
